import Mathlib

/-!
# Convergence factor of an Olsen or Davidson step with optimal step length

The lowest eigenvector u of a Hermitian matrix H, with nondegenerate eigenvalue λ, is approximated iteratively. Adding al times a preconditioned correction (Olsen's or Davidson's) changes a small error e, orthogonal to u, into (1 − al·BA)e to leading order. Here A = H − λ, and B is the correction's approximate inverse of A; both are taken positive definite on the space orthogonal to u. On that space b1 and b2 are the smallest and largest eigenvalues of BA, both positive.

If their eigenvectors carry fractions p1 and p2 of the energy error e†Ae, with p1 + p2 = 1, a step multiplies this error by f(al) = p1(1 − al·b1)² + p2(1 − al·b2)². The minimum over the step length al is 1 − (p1·b1 + p2·b2)²/(p1·b1² + p2·b2²). The theorems use the worst-case fractions p1 = b2/(b1 + b2) and p2 = b1/(b1 + b2).
-/

open Real

namespace ConvergenceFactorOfAnOlsenOr

/-- For positive b1, b2 and al, and fractions p1 = b2/(b1 + b2) and p2 = b1/(b1 + b2), the derivative of the energy error factor f with respect to the step length al is 2·b1·b2·(al − 2/(b1 + b2)). -/
theorem energy_error_factor_deriv_step_length (b1 b2 al : ℝ) (hb1 : 0 < b1) (hb2 : 0 < b2) (hal : 0 < al) :
    deriv (fun al ↦ b2 / (b1 + b2) * (1 - al * b1) ^ 2 + b1 / (b1 + b2) * (1 - al * b2) ^ 2) al = 2 * b1 * b2 * (al - 2 / (b1 + b2)) := by
  have hder : HasDerivAt (fun al ↦ b2 / (b1 + b2) * (1 - al * b1) ^ 2 + b1 / (b1 + b2) * (1 - al * b2) ^ 2) _ al :=
    (((((hasDerivAt_id' _).mul_const b1).const_sub 1).fun_pow 2).const_mul (b2 / (b1 + b2))).fun_add (((((hasDerivAt_id' _).mul_const b2).const_sub 1).fun_pow 2).const_mul (b1 / (b1 + b2)))
  rw [hder.deriv]
  field_simp
  ring

/-- For positive b1 and b2, and fractions p1 = b2/(b1 + b2) and p2 = b1/(b1 + b2), the expression 1 − (p1·b1 + p2·b2)²/(p1·b1² + p2·b2²) for the energy error factor at the optimal step length equals ((b2 − b1)/(b2 + b1))². -/
theorem optimal_step_error_factor_eq_squared_ratio (b1 b2 : ℝ) (hb1 : 0 < b1) (hb2 : 0 < b2) :
    1 - (b2 / (b1 + b2) * b1 + b1 / (b1 + b2) * b2) ^ 2 / (b2 / (b1 + b2) * b1 ^ 2 + b1 / (b1 + b2) * b2 ^ 2) = ((b2 - b1) / (b2 + b1)) ^ 2 := by
  field_simp
  ring

end ConvergenceFactorOfAnOlsenOr
